import Mathlib

/-!
# Channel boost, floating-gate charge and program disturb in an inhibited NAND string

In an inhibited NAND string of n cells, the channel floats as one node, conserving its charge. Each gate couples to it through capacitance cg; each cell adds stray capacitance cs. A pulse raises the selected gate by vk and the others by the pass voltage vp; the channel rises by vch.

The selected cell's floating gate (potential vf) couples through capacitance cc to the control gate (potential vg) and through ct to the channel (potential vc). Its charge is qi − cc·dd, with initial charge qi and threshold shift dd.

Injection is assumed to grow tenfold per S volts of gate-to-channel voltage, so a shift dd multiplies its rate by 10^(−dd/S). W sums, over all pulses, pulse length times the threshold's rate of rise at zero shift. With x = (ln 10/S)·W, the ratio of W to the model's shift is x/log(1+x), log being the natural logarithm.
-/

open Real

namespace ChannelBoostFloatingGateChargeAnd

/-- For positive cg, cs, n, vp and vk, the channel rise vch = (r/n)·((n − 1)·vp + vk), with r = cg/(cg + cs), satisfies the charge balance of the floating channel: the charge added on the n gate capacitances equals that added on the n stray capacitances. -/
theorem boosted_channel_satisfies_charge_balance (cg cs n vp vk vch : ℝ) (hcg : 0 < cg) (hcs : 0 < cs) (hn : 0 < n) (hvp : 0 < vp)
    (hvk : 0 < vk) (evch : vch = cg / (cg + cs) * ((n - 1) * vp + vk) / n) :
    (n - 1) * cg * (vp - vch) + cg * (vk - vch) = n * cs * vch := by
  subst evch
  field_simp
  ring

/-- For positive cg, cs, n, vp and vk, the selected cell's gate-to-channel voltage, taken as vk minus the channel rise, has derivative 1 − r/n with respect to vk at fixed pass voltage, where r = cg/(cg + cs). -/
theorem gate_to_channel_voltage_slope_in_program_voltage (cg cs n vp vk : ℝ) (hcg : 0 < cg) (hcs : 0 < cs) (hn : 0 < n) (hvp : 0 < vp)
    (hvk : 0 < vk) :
    deriv (fun vk ↦ vk - cg / (cg + cs) * ((n - 1) * vp + vk) / n) vk = 1 - cg / (cg + cs) / n := by
  have hder : HasDerivAt (fun vk ↦ vk - cg / (cg + cs) * ((n - 1) * vp + vk) / n) _ vk :=
    (hasDerivAt_id' _).fun_sub ((((hasDerivAt_id' _).const_add ((n - 1) * vp)).const_mul (cg / (cg + cs))).div_const n)
  rw [hder.deriv]
  ring

/-- For positive cc, ct, vg, vc, dd and qi, if the tunnel-oxide voltage vf − vc equals (cc·(vg − vc − dd) + qi)/(cc + ct), then the charges on the floating gate's two capacitances add up to the stored charge qi − cc·dd. -/
theorem tunnel_oxide_voltage_satisfies_floating_gate_charge_relation (cc ct vg vc dd qi vf : ℝ) (hcc : 0 < cc) (hct : 0 < ct) (hvg : 0 < vg) (hvc : 0 < vc)
    (hdd : 0 < dd) (hqi : 0 < qi) (evf : vf = vc + (cc * (vg - vc - dd) + qi) / (cc + ct)) :
    cc * (vf - vg) + ct * (vf - vc) = qi - cc * dd := by
  subst evf
  field_simp
  ring

/-- For x > 0, the expression log(1 + x) − x/(1 + x), which is the numerator in the slope of the ratio x/log(1 + x), has derivative x/(1 + x)² with respect to x. -/
theorem derivative_of_overstatement_ratio_slope_numerator (x : ℝ) (hx : 0 < x) :
    deriv (fun x ↦ log (1 + x) - x / (1 + x)) x = x / (1 + x) ^ 2 := by
  have hder : HasDerivAt (fun x ↦ log (1 + x) - x / (1 + x)) _ x :=
    (((hasDerivAt_id' _).const_add 1).log (by positivity)).fun_sub ((hasDerivAt_id' _).fun_div ((hasDerivAt_id' _).const_add 1) (by positivity))
  rw [hder.deriv]
  field_simp
  ring

end ChannelBoostFloatingGateChargeAnd
